import Mathlib

/-!
# Slump of a yield-stress paste deposit: deformation power and slopes of the resting height

A paste cylinder of printed height H, density ρ and shear yield stress Y (Tresca criterion) slumps under gravity g on a frictionless pad. Volume is conserved, horizontal layers deform uniformly, and inertia and surface tension are neglected.

A layer shortens vertically at the logarithmic rate ed and so extends at the rate ed/2 in each horizontal direction. Its radial, circumferential and vertical principal stresses are sr, st and sz, positive in tension.

The length h = 2Y/(ρg) is the height of a column whose weight just brings its base to yield, and x = h/H. For H > h, that is x < 1, the model gives the resting height h(1 + log(H/h)), which is the fraction x(1 − log x) of the printed height; otherwise the deposit keeps its height. Here log is the natural logarithm.
-/

open Real

namespace SlumpOfAYieldStressPaste

/-- The power per unit volume of a layer shortening at constant volume, −ed·sz + ed·(sr + st)/2, equals ed/2 times the sum of the principal stress differences sr − sz and st − sz. -/
theorem deformation_power_eq_stress_differences (ed sr st sz : ℝ) (hed : 0 < ed) :
    (-ed) * sz + ed * (sr + st) / 2 = ed * (sr - sz + (st - sz)) / 2 := by
  ring

/-- For x > 0, the expression x(1 − log x), which gives the ratio of resting height to printed height when x < 1, has derivative −log x with respect to x. -/
theorem deriv_height_fraction_formula_eq_neg_log (x : ℝ) (hx : 0 < x) :
    deriv (fun x ↦ x * (1 - log x)) x = -log x := by
  have hder : HasDerivAt (fun x ↦ x * (1 - log x)) _ x :=
    (hasDerivAt_id' _).fun_mul (((hasDerivAt_id' _).log (by positivity)).const_sub 1)
  rw [hder.deriv]
  field_simp
  ring

/-- For H > 0 and fixed h > 0, the expression h(1 + log(H/h)), which gives the resting height when H > h, has derivative h/H with respect to the printed height H. -/
theorem deriv_resting_height_formula_wrt_printed_height (h H : ℝ) (hh : 0 < h) (hH : 0 < H) :
    deriv (fun H ↦ h * (1 + log (H / h))) H = h / H := by
  have hder : HasDerivAt (fun H ↦ h * (1 + log (H / h))) _ H :=
    ((((hasDerivAt_id' _).div_const h).log (by positivity)).const_add 1).const_mul h
  rw [hder.deriv]
  field_simp

end SlumpOfAYieldStressPaste
